import Mathlib

/-!
# Stresses in a round pillar loaded by the hoop tension of an uneven film

A solid round pillar of radius r carries a thin bonded film of thickness t₀ + t1·cos(ph) on its side wall. Here t1 is the amplitude of the unevenness, ph the azimuth from the x axis, and x, y are cross-section coordinates measured from the pillar axis. The film has a fixed hoop stress sh (tension positive). The uneven part of its hoop tension, sh·t1·cos(ph) per unit height, acts along the tangent (−sin(ph), cos(ph)) and loads the wall with the traction (sh·t1/r)·d/d(ph) of (−sin(ph)·cos(ph), cos²(ph)).

The in-plane stresses in the pillar are taken as σxx = −sh·t1·x/r², σyy = −3·sh·t1·x/r² and σxy = sh·t1·y/r². On the wall, x = r·cos(ph), y = r·sin(ph), and the outward normal is (cos(ph), sin(ph)). The quantities r, t1 and sh are taken positive.
-/

open Real

namespace StressesInARoundPillarLoaded

/-- The in-plane stresses satisfy the x component of the equilibrium condition, ∂σxx/∂x + ∂σxy/∂y = 0, at points with x > 0 and y > 0. -/
theorem stresses_satisfy_equilibrium_along_x (r t1 sh x y : ℝ) (hr : 0 < r) (ht1 : 0 < t1) (hsh : 0 < sh) (hx : 0 < x) (hy : 0 < y) :
    deriv (fun x ↦ (-sh) * t1 * x / r ^ 2) x + deriv (fun y ↦ sh * t1 * y / r ^ 2) y = 0 := by
  have hder1 : HasDerivAt (fun x ↦ (-sh) * t1 * x / r ^ 2) _ x :=
    ((hasDerivAt_id' _).const_mul ((-sh) * t1)).div_const (r ^ 2)
  have hder2 : HasDerivAt (fun y ↦ sh * t1 * y / r ^ 2) _ y :=
    ((hasDerivAt_id' _).const_mul (sh * t1)).div_const (r ^ 2)
  rw [hder1.deriv, hder2.deriv]
  ring

/-- On the wall, the x component of the pillar's traction, σxx·cos(ph) + σxy·sin(ph), equals the x component of the load from the uneven hoop tension, (sh·t1/r)·d(−sin(ph)·cos(ph))/d(ph). -/
theorem wall_traction_x_matches_film_load (r t1 sh ph : ℝ) (hr : 0 < r) (ht1 : 0 < t1) (hsh : 0 < sh) :
    (-sh) * t1 * (r * cos ph) / r ^ 2 * cos ph + sh * t1 * (r * sin ph) / r ^ 2 * sin ph = sh * t1 / r * deriv (fun ph ↦ (-sin ph) * cos ph) ph := by
  have hder : HasDerivAt (fun ph ↦ (-sin ph) * cos ph) _ ph :=
    (hasDerivAt_id' _).sin.fun_neg.fun_mul (hasDerivAt_id' _).cos
  rw [hder.deriv]
  field_simp

/-- On the wall, the y component of the pillar's traction, σxy·cos(ph) + σyy·sin(ph), equals the y component of the load from the uneven hoop tension, (sh·t1/r)·d(cos²(ph))/d(ph). -/
theorem wall_traction_y_matches_film_load (r t1 sh ph : ℝ) (hr : 0 < r) (ht1 : 0 < t1) (hsh : 0 < sh) :
    sh * t1 * (r * sin ph) / r ^ 2 * cos ph + (-3) * sh * t1 * (r * cos ph) / r ^ 2 * sin ph = sh * t1 / r * deriv (fun ph ↦ (cos ph) ^ 2) ph := by
  have hder : HasDerivAt (fun ph ↦ (cos ph) ^ 2) _ ph :=
    (hasDerivAt_id' _).cos.fun_pow 2
  rw [hder.deriv]
  field_simp
  ring

end StressesInARoundPillarLoaded
